import Mathlib

/-!
# Wiring load and the minimum-delay width ratio of a CMOS inverter chain

Each node of a chain of identical CMOS inverters carries the transistor capacitance c(Wₙ + Wₚ) and a fixed wiring capacitance C_w, all independent of voltage. The input is an ideal step. Both transistor types have channel length L, equal overdrive magnitude and the current law I = μ(W/L)g(v), where v is the drain-source voltage magnitude. Each delay is the time the output takes to cover half the supply voltage V from a rail.

The symbols are sr = Wₚ/Wₙ (width ratio), mr = μₙ/μₚ (mobility ratio) and wr = C_w/(cWₙ) (relative wiring load). In units of cLG/μₙ, with G = ∫dv/g(v) from V/2 to V, the sum of rising and falling delay is (1 + wr + sr)(1 + mr/sr). At fixed Wₙ its minimum is (√(1 + wr) + √mr)², at sr = √(mr(1 + wr)).
-/

open Real

namespace WiringLoadAndTheMinimumDelay

/-- The derivative of the summed delay with respect to the width ratio sr is 1 − mr(1 + wr)/sr². -/
theorem deriv_summed_delay_wrt_width_ratio (sr mr wr : ℝ) (hsr : 0 < sr) (hmr : 0 < mr) (hwr : 0 < wr) :
    deriv (fun sr ↦ (1 + wr + sr) * (1 + mr / sr)) sr = 1 - mr * (1 + wr) / sr ^ 2 := by
  have hder : HasDerivAt (fun sr ↦ (1 + wr + sr) * (1 + mr / sr)) _ sr :=
    ((hasDerivAt_id' _).const_add (1 + wr)).fun_mul (((hasDerivAt_const _ mr).fun_div (hasDerivAt_id' _) (by positivity)).const_add 1)
  rw [hder.deriv]
  field_simp
  ring

/-- The derivative of the optimum width ratio √(mr(1 + wr)) with respect to the relative wiring load wr is √mr/2 at wr = 0. -/
theorem deriv_optimum_width_ratio_at_zero_wiring (mr : ℝ) (hmr : 0 < mr) :
    deriv (fun wr ↦ √(mr * (1 + wr))) 0 = √mr / 2 := by
  have hder : HasDerivAt (fun wr ↦ √(mr * (1 + wr))) _ 0 :=
    (((hasDerivAt_id' _).const_add 1).const_mul mr).sqrt (by positivity)
  rw [hder.deriv]
  grind

/-- The derivative of the minimum summed delay (√(1 + wr) + √mr)² with respect to the relative wiring load wr is 1 + √mr at wr = 0. -/
theorem deriv_minimum_delay_at_zero_wiring (mr : ℝ) (hmr : 0 < mr) :
    deriv (fun wr ↦ (√(1 + wr) + √mr) ^ 2) 0 = 1 + √mr := by
  have hder : HasDerivAt (fun wr ↦ (√(1 + wr) + √mr) ^ 2) _ 0 :=
    ((((hasDerivAt_id' _).const_add 1).sqrt (by positivity)).add_const (√mr)).fun_pow 2
  rw [hder.deriv]
  ring

/-- At the width ratio √mr, the summed delay with wiring equals the minimum without wiring, (1 + √mr)², plus wr(1 + √mr). -/
theorem summed_delay_at_self_loaded_optimum (mr wr : ℝ) (hmr : 0 < mr) (hwr : 0 < wr) :
    (1 + wr + √mr) * (1 + mr / √mr) = (1 + √mr) ^ 2 + wr * (1 + √mr) := by
  simp
  ring

/-- The summed delay at the width ratio √mr exceeds the minimum summed delay with wiring by √mr(√(1 + wr) − 1)². -/
theorem excess_delay_at_self_loaded_optimum (mr wr : ℝ) (hmr : 0 < mr) (hwr : 0 < wr) :
    (1 + wr + √mr) * (1 + √mr) - (√(1 + wr) + √mr) ^ 2 = √mr * (√(1 + wr) - 1) ^ 2 := by
  grind

end WiringLoadAndTheMinimumDelay
